# The least energy of a Hubbard dimer singlet with total double occupancy $d$ is $Ud-4|t|\sqrt{d(1-d)}$

Q: Take two sites and two electrons of opposite spin. Each electron hops with amplitude $-t$, where $t>0$, and there is no repulsion. In the ground state both electrons occupy the bonding orbital, and the energy is $-2t$. What could a formula in the double occupancy add to that?

A: It shows where the $-2t$ comes from. In that state all four placements of the two electrons have amplitude $1/2$. The probability $d$ of finding both on one site, whichever site it is, is therefore $1/2$. Hopping turns a doubly occupied configuration into a singly occupied one and back, so its energy needs weight in both classes. It vanishes at $d=0$ and at $d=1$, and its modulus is at most $4t\sqrt{d(1-d)}$, which equals $2t$ at $d=1/2$. Now let double occupation cost $U$. A positive $U$ favours small $d$, but small $d$ limits the hopping energy, and the ground state is the compromise.

Q: Then show me the Hamiltonian. I want to know what the three components of the state mean.

A: The real amplitudes $(a,b,c)$ belong to both electrons on site 1, both on site 2, and the covalent singlet with one electron on each. In this basis

$$H=\begin{pmatrix}U&0&-\sqrt2\,t\\0&U&-\sqrt2\,t\\-\sqrt2\,t&-\sqrt2\,t&0\end{pmatrix}.$$

The file takes $U$ and $t$ to be any real numbers, which is why $|t|$ appears in the results.

```lean
import Mathlib

open Matrix

namespace HubbardDimer

noncomputable section

/-- The Hubbard dimer Hamiltonian for two electrons in a singlet, in the basis
(both on site 1, both on site 2, covalent singlet). -/
def hamiltonian (U t : ℝ) : Matrix (Fin 3) (Fin 3) ℝ :=
  !![U, 0, -(√2 * t); 0, U, -(√2 * t); -(√2 * t), -(√2 * t), 0]
```

The hopping part and the double occupancy are matrices in the same basis.

```lean
/-- The hopping operator in the same basis. -/
def hopping (t : ℝ) : Matrix (Fin 3) (Fin 3) ℝ :=
  !![0, 0, -(√2 * t); 0, 0, -(√2 * t); -(√2 * t), -(√2 * t), 0]

/-- The operator that counts doubly occupied sites. -/
def doubleOccupancy : Matrix (Fin 3) (Fin 3) ℝ :=
  !![1, 0, 0; 0, 1, 0; 0, 0, 0]
```

Q: Is the double occupancy per site or in total?

A: In total: `doubleOccupancy` has a 1 for each ionic configuration, so $d$ runs from 0 to 1. The optimal states constructed below have $d/2$ on each site.

Q: And the expectation value?

A: It is the quadratic form $\psi^{T}A\psi$, without division by the norm. The theorems about bounds and minima therefore assume $a^2+b^2+c^2=1$ explicitly.

```lean
/-- The quadratic form of an operator `A` in a real state `ψ`; for a unit vector it is
the expectation value. -/
def expval (A : Matrix (Fin 3) (Fin 3) ℝ) (ψ : Fin 3 → ℝ) : ℝ :=
  ψ ⬝ᵥ A *ᵥ ψ
```

Q: My main doubt is the $\sqrt2$. Anyone can type a $3\times3$ matrix. Why is this one the two-site model?

A: Because its energy is compared with one computed from the sites. Write each configuration with the up electron's creation operator first, and let $M_{ij}$ be the amplitude for the up electron on site $i$ and the down electron on site $j$. A singlet has symmetric $M$:

$$M=\begin{pmatrix}a&c/\sqrt2\\c/\sqrt2&b\end{pmatrix},\qquad S=\begin{pmatrix}0&1\\1&0\end{pmatrix}.$$

The squares of the entries of $M$ add up to $a^2+b^2+c^2$, so normalisation means the same thing in both descriptions. Lean numbers the sites 0 and 1 where we say 1 and 2.

```lean
/-- The singlet as a symmetric matrix of amplitudes: the row is the site of the up electron,
the column the site of the down electron. -/
def pairAmplitude (a b c : ℝ) : Matrix (Fin 2) (Fin 2) ℝ :=
  !![a, c / √2; c / √2, b]

/-- The matrix that moves one electron to the other site. -/
def siteSwap : Matrix (Fin 2) (Fin 2) ℝ := !![0, 1; 1, 0]
```

Multiplying by $S$ on the left moves the up electron, and on the right the down electron. The site model's energy is thus

$$U\sum_i M_{ii}^2-t\,\mathrm{tr}\,M^{T}(SM+MS).$$

The entries of $SM$ are $c/\sqrt2,\ b$ in the first row and $a,\ c/\sqrt2$ in the second. Multiplying them by the matching entries of $M$ and adding gives $\sqrt2\,c(a+b)$. The term with $MS$ gives the same, so the energy is

$$U(a^2+b^2)-2\sqrt2\,t\,c(a+b).$$

Q: And the $3\times3$ matrices give that too?

A: Yes. Three lemmas expand the quadratic forms: the double occupancy is $d=a^2+b^2$, the hopping energy is $-2\sqrt2\,t\,c(a+b)$, and the total is $U$ times the first plus the second. In each proof `simp` writes out the sums and `ring` collects the terms.

```lean
/-- The double occupancy is the weight of the two ionic configurations. -/
theorem expval_doubleOccupancy (a b c : ℝ) :
    expval doubleOccupancy ![a, b, c] = a ^ 2 + b ^ 2 := by
  simp [expval, doubleOccupancy, Matrix.mulVec, dotProduct, Fin.sum_univ_three]
  ring

/-- The hopping energy couples the covalent amplitude to the sum of the ionic ones. -/
theorem expval_hopping (t a b c : ℝ) :
    expval (hopping t) ![a, b, c] = -(2 * √2 * t * c * (a + b)) := by
  simp [expval, hopping, Matrix.mulVec, dotProduct, Fin.sum_univ_three]
  ring

/-- The energy is `U` times the double occupancy plus the hopping energy. -/
theorem expval_hamiltonian (U t a b c : ℝ) :
    expval (hamiltonian U t) ![a, b, c] =
      U * expval doubleOccupancy ![a, b, c] + expval (hopping t) ![a, b, c] := by
  rw [expval_doubleOccupancy, expval_hopping]
  simp [expval, hamiltonian, Matrix.mulVec, dotProduct, Fin.sum_univ_three]
  ring
```

The comparison with the sites comes next. Its proof rewrites $c/\sqrt2$ as $\sqrt2\,c/2$, expands the trace and compares polynomials.

```lean
/-- The three-state Hamiltonian gives the energy of the two-site model, in which each electron
hops with amplitude `-t` and two electrons on one site cost `U`. -/
theorem energy_eq_site_model (U t a b c : ℝ) :
    expval (hamiltonian U t) ![a, b, c] =
      U * ∑ i, pairAmplitude a b c i i ^ 2
        - t * ((pairAmplitude a b c)ᵀ *
            (siteSwap * pairAmplitude a b c + pairAmplitude a b c * siteSwap)).trace := by
  have h2 : √2 * √2 = (2 : ℝ) := Real.mul_self_sqrt (by norm_num)
  have hc : c / √2 = √2 * c / 2 := by
    rw [div_eq_iff (by positivity)]
    linear_combination (-c / 2) * h2
  rw [expval_hamiltonian, expval_doubleOccupancy, expval_hopping]
  simp only [pairAmplitude, hc]
  simp [siteSwap, Matrix.trace, Matrix.mul_apply, Fin.sum_univ_two]
  ring
```

The equality holds for all real $a,b,c$, normalised or not. Since `hamiltonian` is symmetric, these energies fix every entry of it, including the $\sqrt2$. The starting point is the amplitude matrix $M$; the file does not build it from fermionic operators.

Q: Fine. Now the bound on the hopping energy.

A: Normalisation gives $c^2=1-d$, and

$$(a+b)^2=2(a^2+b^2)-(a-b)^2\le 2d.$$

Hence

$$\bigl(2\sqrt2\,t\,c(a+b)\bigr)^2=8t^2c^2(a+b)^2\le16\,t^2d(1-d),$$

and the square root gives $4|t|\sqrt{d(1-d)}$. The Lean proof takes the factor $4|t|$ out first and bounds what remains with `Real.abs_le_sqrt`. The square handed to `nlinarith` is that of $c(a-b)$, the term discarded above.

```lean
/-- In a normalised singlet with double occupancy `d`, the hopping energy is at most
`4 |t| √(d (1 - d))` in modulus. -/
theorem abs_hopping_le (t : ℝ) {a b c : ℝ} (h : a ^ 2 + b ^ 2 + c ^ 2 = 1) :
    |expval (hopping t) ![a, b, c]| ≤
      4 * |t| * √(expval doubleOccupancy ![a, b, c] *
        (1 - expval doubleOccupancy ![a, b, c])) := by
  rw [expval_hopping, expval_doubleOccupancy,
    show 1 - (a ^ 2 + b ^ 2) = c ^ 2 by linarith]
  have h2 : (√2) ^ 2 = (2 : ℝ) := Real.sq_sqrt (by norm_num)
  -- the only inequality needed is (a + b)² ≤ 2 (a² + b²)
  have k : |√2 * c * (a + b) / 2| ≤ √((a ^ 2 + b ^ 2) * c ^ 2) := by
    apply Real.abs_le_sqrt
    have e : (√2 * c * (a + b) / 2) ^ 2 = c ^ 2 * (a + b) ^ 2 / 2 := by
      linear_combination (c ^ 2 * (a + b) ^ 2 / 4) * h2
    rw [e]
    nlinarith [sq_nonneg (c * (a - b))]
  calc |-(2 * √2 * t * c * (a + b))| = 4 * |t| * |√2 * c * (a + b) / 2| := by
        rw [show -(2 * √2 * t * c * (a + b)) = -(4 * t * (√2 * c * (a + b) / 2)) by ring,
          abs_neg, abs_mul, abs_mul, abs_of_pos (show (0 : ℝ) < 4 by norm_num)]
    _ ≤ _ := mul_le_mul_of_nonneg_left k (by positivity)
```

Q: A bound may be far from the truth. Is there a state that reaches it?

A: For every $d$ in $[0,1]$. The discarded term vanishes when $a=b$, so take $a=b=\sqrt{d/2}$ and $c=e\sqrt{1-d}$, with $e=\pm1$ chosen so that $te=|t|$. The norm is 1, the double occupancy is $d$, and the hopping energy is

$$-2\sqrt2\,t\,e\sqrt{1-d}\cdot2\sqrt{d/2}=-4|t|\sqrt{d(1-d)}.$$

Adding $Ud$ gives the least energy at fixed $d$.

Q: How does Lean say "least"?

A: With `IsLeast`, which means that the number belongs to the set and that no element of the set lies below it. The set here holds the energies of all real unit vectors with double occupancy $d$. The first half of the proof supplies the state just described, where $\sqrt{d/2}$ appears as `√2 / 2 * √d`. The second half applies the hopping bound to an arbitrary state in the set.

```lean
/-- For `d` between 0 and 1, the least energy among normalised real singlets with double
occupancy `d` is `U d - 4 |t| √(d (1 - d))`. -/
theorem energy_functional_isLeast (U t : ℝ) {d : ℝ} (hd : 0 ≤ d) (hd1 : d ≤ 1) :
    IsLeast {E | ∃ a b c : ℝ, a ^ 2 + b ^ 2 + c ^ 2 = 1 ∧
        expval doubleOccupancy ![a, b, c] = d ∧ expval (hamiltonian U t) ![a, b, c] = E}
      (U * d - 4 * |t| * √(d * (1 - d))) := by
  constructor
  · -- equal ionic amplitudes, and a covalent amplitude whose sign follows t
    obtain ⟨e, he, hte⟩ : ∃ e : ℝ, e ^ 2 = 1 ∧ t * e = |t| := by
      rcases le_total 0 t with h | h
      · exact ⟨1, by norm_num, by rw [abs_of_nonneg h, mul_one]⟩
      · exact ⟨-1, by norm_num, by rw [abs_of_nonpos h]; ring⟩
    have h2 : (√2) ^ 2 = (2 : ℝ) := Real.sq_sqrt (by norm_num)
    have hs : (√d) ^ 2 = d := Real.sq_sqrt hd
    have hc : (√(1 - d)) ^ 2 = 1 - d := Real.sq_sqrt (by linarith)
    have hD : (√2 / 2 * √d) ^ 2 + (√2 / 2 * √d) ^ 2 = d := by
      linear_combination ((√d) ^ 2 / 2) * h2 + hs
    refine ⟨√2 / 2 * √d, √2 / 2 * √d, e * √(1 - d), ?_, ?_, ?_⟩
    · linear_combination hD + (√(1 - d)) ^ 2 * he + hc
    · rw [expval_doubleOccupancy, hD]
    · rw [expval_hamiltonian, expval_doubleOccupancy, expval_hopping, hD, Real.sqrt_mul hd]
      linear_combination (-2 * t * e * √(1 - d) * √d) * h2 - 4 * √d * √(1 - d) * hte
  · rintro E ⟨a, b, c, h, hd', rfl⟩
    have k := abs_le.mp (abs_hopping_le t h)
    rw [hd'] at k
    rw [expval_hamiltonian, hd']
    linarith [k.1]
```

Q: So what remains is to minimise over $d$. I would differentiate.

A: The file uses the Cauchy–Schwarz inequality, which needs no separate treatment of the endpoints. Put $x=1-2d$ and $y=2\sqrt{d(1-d)}$, so that $x^2+y^2=1$. Then

$$Ud-4|t|\sqrt{d(1-d)}=\tfrac12\bigl[U-(Ux+4|t|y)\bigr].$$

Lagrange's identity reads

$$(Ux+4|t|y)^2+(Uy-4|t|x)^2=(U^2+16t^2)(x^2+y^2)=U^2+16t^2.$$

Dropping the second square gives $Ux+4|t|y\le R$ with $R=\sqrt{U^2+16t^2}$, so the functional is at least $(U-R)/2$. In the proof, `hid` is this identity and `hle` is the inequality left after the second square is dropped.

```lean
/-- For `d` between 0 and 1, the functional of the double occupancy is at least
`(U - √(U² + 16 t²)) / 2`. -/
theorem energy_functional_ge (U t : ℝ) {d : ℝ} (hd : 0 ≤ d) (hd1 : d ≤ 1) :
    (U - √(U ^ 2 + 16 * t ^ 2)) / 2 ≤ U * d - 4 * |t| * √(d * (1 - d)) := by
  have hS : (√(d * (1 - d))) ^ 2 = d * (1 - d) :=
    Real.sq_sqrt (mul_nonneg hd (by linarith))
  -- Lagrange's identity behind the Cauchy-Schwarz inequality in the plane
  have hid : (U * (1 - 2 * d) + 8 * |t| * √(d * (1 - d))) ^ 2
      + (2 * U * √(d * (1 - d)) - 4 * |t| * (1 - 2 * d)) ^ 2 = U ^ 2 + 16 * t ^ 2 := by
    linear_combination (4 * U ^ 2 + 64 * |t| ^ 2) * hS + 16 * sq_abs t
  have hle : (U * (1 - 2 * d) + 8 * |t| * √(d * (1 - d))) ^ 2 ≤ U ^ 2 + 16 * t ^ 2 := by
    linarith [sq_nonneg (2 * U * √(d * (1 - d)) - 4 * |t| * (1 - 2 * d))]
  linarith [(le_abs_self _).trans (Real.abs_le_sqrt hle)]
```

Q: And equality?

A: It holds when $(x,y)$ points in the same direction as $(U,4|t|)$. For $R\neq0$ take $x=U/R$ and $y=4|t|/R$, which means

$$d=\tfrac12\left(1-\frac{U}{R}\right),\qquad d(1-d)=\frac{1-x^2}{4}=\left(\frac y2\right)^2.$$

The functional then equals $(U-R)/2$. If $R=0$, both $U$ and $t$ vanish, every energy is zero, and $x=1$, $y=0$ will do.

Q: Give me numbers.

A: Take $U=3$ and $t=1$. Then $R=\sqrt{9+16}=5$ and the energy is $(3-5)/2=-1$. The optimal double occupancy is $(1-3/5)/2=1/5$, reached with $a=b=1/\sqrt{10}$ and $c=2/\sqrt5$. The repulsion contributes $3/5$ and the hopping $-4\sqrt{4/25}=-8/5$, which add up to $-1$. With $U=0$ the formulas return $d=1/2$ and $-2t$, the state you started from.

Q: Does the last theorem say that this is the ground state energy, or only that it is a lower bound?

A: It says that $(U-R)/2$ is the least energy over all real unit vectors $(a,b,c)$, so it is both a bound and a value that occurs. The proof first finds $(x,y)$, with the case $R=0$ split off, and takes the state from the previous minimum at $d=(1-x)/2$. For the lower bound it applies the hopping bound to an arbitrary state and then the inequality for the functional at that state's own $d$.

```lean
/-- The least energy among all normalised real singlets of the Hubbard dimer is
`(U - √(U² + 16 t²)) / 2`. -/
theorem ground_energy_isLeast (U t : ℝ) :
    IsLeast {E | ∃ a b c : ℝ, a ^ 2 + b ^ 2 + c ^ 2 = 1 ∧
        expval (hamiltonian U t) ![a, b, c] = E}
      ((U - √(U ^ 2 + 16 * t ^ 2)) / 2) := by
  constructor
  · have hR0 := Real.sqrt_nonneg (U ^ 2 + 16 * t ^ 2)
    have hR2 := Real.sq_sqrt (show 0 ≤ U ^ 2 + 16 * t ^ 2 by positivity)
    generalize √(U ^ 2 + 16 * t ^ 2) = R at hR0 hR2 ⊢
    -- a unit vector (x, y) parallel to (U, 4|t|)
    obtain ⟨x, y, hy, hxy, hU⟩ : ∃ x y : ℝ, 0 ≤ y ∧ x ^ 2 + y ^ 2 = 1 ∧
        U * x + 4 * |t| * y = R := by
      by_cases h0 : R = 0
      · have hU : U = 0 := by
          rw [h0] at hR2
          exact (pow_eq_zero_iff two_ne_zero).mp (by nlinarith [sq_nonneg U, sq_nonneg t])
        exact ⟨1, 0, le_rfl, by norm_num, by rw [h0, hU]; ring⟩
      · refine ⟨U / R, 4 * |t| / R, div_nonneg (by positivity) hR0, ?_, ?_⟩
        · rw [div_pow, div_pow, ← add_div, div_eq_iff (pow_ne_zero 2 h0)]
          linear_combination 16 * sq_abs t - hR2
        · rw [← mul_div_assoc, ← mul_div_assoc, ← add_div, div_eq_iff h0]
          linear_combination 16 * sq_abs t - hR2
    have hx1 : x ≤ 1 := by nlinarith [sq_nonneg y]
    have hx2 : -1 ≤ x := by nlinarith [sq_nonneg y]
    -- the optimal double occupancy is (1 - x) / 2
    obtain ⟨a, b, c, h, _, hE⟩ := (energy_functional_isLeast U t
      (d := (1 - x) / 2) (by linarith) (by linarith)).1
    refine ⟨a, b, c, h, ?_⟩
    rw [hE, show (1 - x) / 2 * (1 - (1 - x) / 2) = (y / 2) ^ 2 by
      linear_combination (-1 / 4) * hxy, Real.sqrt_sq (by linarith)]
    linear_combination (-1 / 2) * hU
  · rintro E ⟨a, b, c, h, rfl⟩
    have k := abs_le.mp (abs_hopping_le t h)
    have g := energy_functional_ge U t (d := expval doubleOccupancy ![a, b, c])
      (by rw [expval_doubleOccupancy]; positivity)
      (by rw [expval_doubleOccupancy]; linarith [sq_nonneg c])
    rw [expval_hamiltonian]
    linarith [k.1]

end

end HubbardDimer
```

```lean
#print axioms HubbardDimer.energy_eq_site_model
#print axioms HubbardDimer.ground_energy_isLeast
```

```
'HubbardDimer.energy_eq_site_model' depends on axioms: [propext, Classical.choice, Quot.sound]
'HubbardDimer.ground_energy_isLeast' depends on axioms: [propext, Classical.choice, Quot.sound]
```

Q: "All real unit vectors" is narrower than "all states".

A: It is. The theorems concern two electrons on two equivalent sites, in a singlet with real amplitudes. For the ground-state energy, complex amplitudes bring nothing lower, as one sees by splitting the vector into real and imaginary parts, but that argument is not in the file. Triplets, other electron numbers and a difference in site energies are absent as well.

Q: And what does such a small model say about density matrices?

A: In this two-site, two-electron model, $d$ is read from the two-particle density matrix and the hopping energy from the one-particle one, and the bound is a condition that the two must satisfy together if they come from the same real singlet. Suppose you ignored it, with $U>0$ and $t\neq0$, and let each part of the energy take its own best value. You would combine $d=0$ with a hopping energy of $-2|t|$ and get $-2|t|$ in total. In the example that is $-2$, while the true minimum is $-1$.
